import Mathlib

/-!
# Contrast and phase exchange in scattering from a two-phase medium

X-rays or neutrons scatter elastically (first Born approximation) from two uniform phases with a sharp interface. Phase 1 (pores) has scattering length density r1 and volume fraction f; phase 2 (matrix) has density r2. The mean density is f·r1 + (1 − f)·r2, and the forward intensity per unit volume is its square times the sample volume.

In a statistically homogeneous medium, p is the probability that a point lies in phase 1 and a second point, at a given displacement, in phase 2. Both lie in phase 1 with probability f − p, and both in phase 2 with probability 1 − f − p. The correlation function is C = f(1 − f) − p.

For identical, equally oriented, overlapping pores with Poisson-distributed centres, z is their number density times the volume shared by a pore and its displaced copy. Both points lie in the matrix with probability (1 − f)²·exp z.
-/

open Real

namespace ContrastAndPhaseExchangeInScattering

/-- Exchanging the two phases changes the squared mean scattering length density by (r1² − r2²)(1 − 2f). -/
theorem squared_mean_density_change_under_phase_exchange (r1 r2 f : ℝ) (hf : 0 < f) :
    (f * r2 + (1 - f) * r1) ^ 2 - (f * r1 + (1 - f) * r2) ^ 2 = (r1 ^ 2 - r2 ^ 2) * (1 - 2 * f) := by
  ring

/-- With the value p = 1 − f − (1 − f)²·exp z for Poisson-distributed pores, the correlation function f(1 − f) − p equals (1 − f)²(exp z − 1). -/
theorem correlation_function_of_poisson_pores (z f : ℝ) (hz : 0 < z) (hf : 0 < f) :
    f * (1 - f) - (1 - f - (1 - f) ^ 2 * exp z) = (1 - f) ^ 2 * (exp z - 1) := by
  ring

end ContrastAndPhaseExchangeInScattering
